import Mathlib

/-!
# Detuning and one-pair probability of a microring photon-pair source

Resonance k of a microring has angular frequency w0 + k·Om + Dd·k²/2, where w0 belongs to the pumped resonance, Om is the free spectral range and Dd describes the dispersion. A classical, undepleted pump of angular frequency wp creates photon pairs in the signal resonance k = n and the idler resonance k = −n, and shifts both frequencies by sg. The rotating frame turns at wp + n·Om for the signal and at wp − n·Om for the idler.

Starting from vacuum, without loss or other couplings, the two modes reach a two-mode squeezed vacuum with mean pair number mu. The probability of exactly one pair is then q = mu/(1 + mu)², which is taken as given here. The quantity ε = (1 − mu)/(1 + mu) measures the departure from mu = 1. All variables in the theorems are positive real numbers.
-/

open Real

namespace DetuningAndOnePairProbabilityOf

/-- The pump-shifted frequency of the signal resonance n, minus its frame frequency wp + n·Om, equals the detuning w0 + sg − wp + Dd·n²/2. -/
theorem signal_detuning_in_rotating_frame (w0 wp Om Dd sg n : ℝ) (hw0 : 0 < w0) (hwp : 0 < wp) (hOm : 0 < Om) (hDd : 0 < Dd)
    (hsg : 0 < sg) (hn : 0 < n) :
    w0 + n * Om + Dd * n ^ 2 / 2 + sg - (wp + n * Om) = w0 + sg - wp + Dd * n ^ 2 / 2 := by
  ring

/-- The pump-shifted frequency of the idler resonance −n, minus its frame frequency wp − n·Om, equals w0 + sg − wp + Dd·n²/2, the same detuning as for the signal. -/
theorem idler_detuning_in_rotating_frame (w0 wp Om Dd sg n : ℝ) (hw0 : 0 < w0) (hwp : 0 < wp) (hOm : 0 < Om) (hDd : 0 < Dd)
    (hsg : 0 < sg) (hn : 0 < n) :
    w0 - n * Om + Dd * (-n) ^ 2 / 2 + sg - (wp - n * Om) = w0 + sg - wp + Dd * n ^ 2 / 2 := by
  ring

/-- The derivative of the one-pair probability q with respect to the mean pair number mu is (1 − mu)/(1 + mu)³. -/
theorem one_pair_probability_derivative (mu : ℝ) (hmu : 0 < mu) :
    deriv (fun mu ↦ mu / (1 + mu) ^ 2) mu = (1 - mu) / (1 + mu) ^ 3 := by
  have hder : HasDerivAt (fun mu ↦ mu / (1 + mu) ^ 2) _ mu :=
    (hasDerivAt_id' _).fun_div (((hasDerivAt_id' _).const_add 1).fun_pow 2) (by positivity)
  rw [hder.deriv]
  field_simp
  ring

/-- The one-pair probability q equals (1 − ε²)/4, where ε = (1 − mu)/(1 + mu). -/
theorem one_pair_probability_in_terms_of_departure (mu : ℝ) (hmu : 0 < mu) :
    mu / (1 + mu) ^ 2 = (1 - ((1 - mu) / (1 + mu)) ^ 2) / 4 := by
  field_simp
  ring

/-- The probability 1 − q that the source does not yield exactly one pair equals (3/4)(1 + ε²/3), where ε = (1 − mu)/(1 + mu). -/
theorem not_one_pair_probability_in_terms_of_departure (mu : ℝ) (hmu : 0 < mu) :
    1 - mu / (1 + mu) ^ 2 = 3 / 4 * (1 + ((1 - mu) / (1 + mu)) ^ 2 / 3) := by
  field_simp
  ring

end DetuningAndOnePairProbabilityOf
